import Mathlib

/-!
# Relaxation of a Debye liquid after a dipole or charge jump

A sphere (radius a, relative permittivity ec) lies in a Debye liquid with static permittivity es, high-frequency permittivity ei and Debye time td. Fields are quasi-static. A central point dipole or charge jumps at time 0, then stays fixed; m is its new value over 4πε₀. For the chromophore's ground and excited state, the dipole over 4πε₀ is mg and mx.

The slow polarization is −ε₀p∇(cos θ/r²) for the dipole, −ε₀p∇(1/r) for the charge. Its amplitude p starts at pini, is pt (dipole) or qt (charge) at time t, and has equilibrium value pend or qend; taus is the dipole case's relaxation time. The dipole's potential is (m/(ec·r²) + A1·r) cos θ inside and B1 cos θ/r² outside. gis and gss are 4πε₀a³ times the equilibrium reaction field per dipole at liquid permittivity ei and es.
-/

open Real

namespace RelaxationOfADebyeLiquidAfter

/-- For the central dipole, the inner and outer potentials agree at the surface of the sphere. -/
theorem dipole_potential_continuous_at_sphere (a m p ei ec : ℝ) (ha : 0 < a) (hm : 0 < m) (hp : 0 < p) (hei : 0 < ei) (hec : 0 < ec) :
    m / (ec * a ^ 2) + ((3 * m - 2 * p) / (2 * ei + ec) - m / ec) / a ^ 3 * a = (3 * m - 2 * p) / (2 * ei + ec) / a ^ 2 := by
  field_simp
  ring

/-- For the central dipole, the normal component of the electric displacement is continuous at the surface of the sphere, with the slow polarization included outside. -/
theorem dipole_normal_displacement_continuous_at_sphere (a m p ei ec : ℝ) (ha : 0 < a) (hm : 0 < m) (hp : 0 < p) (hei : 0 < ei) (hec : 0 < ec) :
    (-ec) * deriv (fun r ↦ m / (ec * r ^ 2) + ((3 * m - 2 * p) / (2 * ei + ec) - m / ec) / a ^ 3 * r) a = (-ei) * deriv (fun r ↦ (3 * m - 2 * p) / (2 * ei + ec) / r ^ 2) a + 2 * p / a ^ 3 := by
  have hder1 : HasDerivAt (fun r ↦ m / (ec * r ^ 2) + ((3 * m - 2 * p) / (2 * ei + ec) - m / ec) / a ^ 3 * r) _ a :=
    ((hasDerivAt_const _ m).fun_div (((hasDerivAt_id' _).fun_pow 2).const_mul ec) (by positivity)).fun_add ((hasDerivAt_id' _).const_mul (((3 * m - 2 * p) / (2 * ei + ec) - m / ec) / a ^ 3))
  have hder2 : HasDerivAt (fun r ↦ (3 * m - 2 * p) / (2 * ei + ec) / r ^ 2) _ a :=
    (hasDerivAt_const _ ((3 * m - 2 * p) / (2 * ei + ec))).fun_div ((hasDerivAt_id' _).fun_pow 2) (by positivity)
  rw [hder1.deriv, hder2.deriv]
  field_simp
  ring

/-- The reaction field −A1 of the dipole is the sum of a slow part proportional to p and an instantaneous part proportional to m. -/
theorem reaction_field_eq_slow_part_add_instantaneous_part (a m p ei ec B1 A1 : ℝ) (ha : 0 < a) (hm : 0 < m) (hp : 0 < p) (hei : 0 < ei)
    (hec : 0 < ec) (eB1 : B1 = (3 * m - 2 * p) / (2 * ei + ec))
    (eA1 : A1 = (B1 - m / ec) / a ^ 3) :
    -A1 = 2 * p / ((2 * ei + ec) * a ^ 3) + 2 * (ei - ec) * m / (ec * (2 * ei + ec) * a ^ 3) := by
  subst eA1 eB1
  field_simp
  ring

/-- After a dipole jump, the exponential approach of the polarization amplitude to pend with relaxation time td(2ei + ec)/(2es + ec) satisfies the Debye equation. -/
theorem dipole_exponential_relaxation_satisfies_debye_equation (m es ei ec td t pini pend taus pt : ℝ) (hm : 0 < m) (hes : 0 < es) (hei : 0 < ei)
    (hec : 0 < ec) (htd : 0 < td) (ht : 0 < t) (hpini : 0 < pini)
    (epend : pend = 3 * (es - ei) * m / (2 * es + ec))
    (etaus : taus = td * (2 * ei + ec) / (2 * es + ec))
    (ept : pt = pend + (pini - pend) * exp ((-t) / taus)) :
    td * deriv (fun t ↦ 3 * (es - ei) * m / (2 * es + ec) + (pini - 3 * (es - ei) * m / (2 * es + ec)) * exp ((-t) / (td * (2 * ei + ec) / (2 * es + ec)))) t = (-pt) + (es - ei) * (3 * m - 2 * pt) / (2 * ei + ec) := by
  subst ept etaus epend
  have hder : HasDerivAt (fun t ↦ 3 * (es - ei) * m / (2 * es + ec) + (pini - 3 * (es - ei) * m / (2 * es + ec)) * exp ((-t) / (td * (2 * ei + ec) / (2 * es + ec)))) _ t :=
    (((hasDerivAt_id' _).fun_neg.div_const (td * (2 * ei + ec) / (2 * es + ec))).exp.const_mul (pini - 3 * (es - ei) * m / (2 * es + ec))).const_add (3 * (es - ei) * m / (2 * es + ec))
  rw [hder.deriv]
  field_simp
  ring

/-- The scaled reaction-field factors at the static and the high-frequency permittivity differ by 6(es − ei)/((2es + ec)(2ei + ec)). -/
theorem reaction_field_factor_difference (es ei ec gis gss : ℝ) (hes : 0 < es) (hei : 0 < ei) (hec : 0 < ec)
    (egis : gis = 2 * (ei - ec) / (ec * (2 * ei + ec)))
    (egss : gss = 2 * (es - ec) / (ec * (2 * es + ec))) :
    gss - gis = 6 * (es - ei) / ((2 * es + ec) * (2 * ei + ec)) := by
  subst egss egis
  field_simp
  ring

/-- The decrease of the vertical emission gap as the slow polarization relaxes from its equilibrium with mg to that with mx, in units of 4πε₀/a³, is (mx − mg)²(gss − gis). -/
theorem emission_gap_decrease_eq_sq_dipole_change_mul_factor_difference (es ei ec mg mx gis gss : ℝ) (hes : 0 < es) (hei : 0 < ei) (hec : 0 < ec) (hmg : 0 < mg)
    (hmx : 0 < mx) (egis : gis = 2 * (ei - ec) / (ec * (2 * ei + ec)))
    (egss : gss = 2 * (es - ec) / (ec * (2 * es + ec))) :
    (-(mx - mg)) * 2 * (3 * (es - ei) * (mg - mx) / (2 * es + ec)) / (2 * ei + ec) = (mx - mg) ^ 2 * (gss - gis) := by
  subst egss egis
  field_simp
  ring

/-- For the central charge, the inner and outer potentials agree at the surface of the sphere. -/
theorem charge_potential_continuous_at_sphere (a m p ei ec : ℝ) (ha : 0 < a) (hm : 0 < m) (hp : 0 < p) (hei : 0 < ei) (hec : 0 < ec) :
    m / (ec * a) + ((m - p) / ei - m / ec) / a = (m - p) / ei / a := by
  ring

/-- For the central charge, the normal component of the electric displacement is continuous at the surface of the sphere, with the slow polarization included outside. -/
theorem charge_normal_displacement_continuous_at_sphere (a m p ei ec : ℝ) (ha : 0 < a) (hm : 0 < m) (hp : 0 < p) (hei : 0 < ei) (hec : 0 < ec) :
    (-ec) * deriv (fun r ↦ m / (ec * r) + ((m - p) / ei - m / ec) / a) a = (-ei) * deriv (fun r ↦ (m - p) / ei / r) a + p / a ^ 2 := by
  have hder1 : HasDerivAt (fun r ↦ m / (ec * r) + ((m - p) / ei - m / ec) / a) _ a :=
    ((hasDerivAt_const _ m).fun_div ((hasDerivAt_id' _).const_mul ec) (by positivity)).add_const (((m - p) / ei - m / ec) / a)
  have hder2 : HasDerivAt (fun r ↦ (m - p) / ei / r) _ a :=
    (hasDerivAt_const _ ((m - p) / ei)).fun_div (hasDerivAt_id' _) (by positivity)
  rw [hder1.deriv, hder2.deriv]
  field_simp
  ring

/-- After a charge jump, the exponential approach of the polarization amplitude to qend with relaxation time td·ei/es satisfies the Debye equation. -/
theorem charge_exponential_relaxation_satisfies_debye_equation (m es ei td t pini qend qt : ℝ) (hm : 0 < m) (hes : 0 < es) (hei : 0 < ei) (htd : 0 < td)
    (ht : 0 < t) (hpini : 0 < pini) (eqend : qend = (es - ei) * m / es)
    (eqt : qt = qend + (pini - qend) * exp ((-t) * es / (td * ei))) :
    td * deriv (fun t ↦ (es - ei) * m / es + (pini - (es - ei) * m / es) * exp ((-t) * es / (td * ei))) t = (-qt) + (es - ei) * (m - qt) / ei := by
  subst eqt eqend
  have hder : HasDerivAt (fun t ↦ (es - ei) * m / es + (pini - (es - ei) * m / es) * exp ((-t) * es / (td * ei))) _ t :=
    ((((hasDerivAt_id' _).fun_neg.mul_const es).div_const (td * ei)).exp.const_mul (pini - (es - ei) * m / es)).const_add ((es - ei) * m / es)
  rw [hder.deriv]
  field_simp
  ring

/-- The relaxation time after a dipole jump minus that after a charge jump, both in units of the Debye time, is ec(es − ei)/(es(2es + ec)). -/
theorem dipole_sub_charge_relaxation_time_ratio (es ei ec : ℝ) (hes : 0 < es) (hei : 0 < ei) (hec : 0 < ec) :
    (2 * ei + ec) / (2 * es + ec) - ei / es = ec * (es - ei) / (es * (2 * es + ec)) := by
  field_simp
  ring

end RelaxationOfADebyeLiquidAfter
